import Mathlib

/-!
# Kinetic energy separation and completed squares for the oscillator and Coulomb energy bounds

The setting is nonrelativistic, spinless quantum mechanics. All variables are positive reals; hb is ħ.

For an electron (mass m1) and a nucleus (mass m2), Pc and pr are the total and relative momenta along one axis.

For a one-dimensional harmonic oscillator, m1 is the mass, om the angular frequency and s = ⟨x²⟩. The inequality ⟨p²⟩ ≥ hb²/(4·s) bounds the mean energy below by hb²/(8·m1·s) + m1·om²·s/2.

For the atom's internal motion, m1 is instead the reduced mass. The potential is −gg/r, with gg = Ze²/(4πε₀), nuclear charge Ze and electron–nucleus distance r, and w = ⟨1/r⟩. The inequality ⟨p²⟩ ≥ hb²·w² bounds the mean energy below by hb²·w²/(2·m1) − gg·w.

Both uncertainty inequalities are taken as premises and are not proved here.
-/

open Real

namespace KineticEnergySeparationAndCompletedSquares

/-- Along one axis, the kinetic energies of an electron with momentum m1·Pc/(m1 + m2) + pr and a nucleus with momentum m2·Pc/(m1 + m2) − pr add up to the centre-of-mass term Pc²/(2(m1 + m2)) plus the relative term pr²/(2μ), with reduced mass μ = m1·m2/(m1 + m2). -/
theorem kinetic_energy_splits_into_centre_of_mass_and_relative (m1 m2 Pc pr : ℝ) (hm1 : 0 < m1) (hm2 : 0 < m2) (hPc : 0 < Pc) (hpr : 0 < pr) :
    (m1 * Pc / (m1 + m2) + pr) ^ 2 / (2 * m1) + (m2 * Pc / (m1 + m2) - pr) ^ 2 / (2 * m2) = Pc ^ 2 / (2 * (m1 + m2)) + pr ^ 2 * (m1 + m2) / (2 * m1 * m2) := by
  field_simp
  ring

/-- The oscillator's lower-bound expression hb²/(8·m1·s) + m1·om²·s/2 equals the zero-point energy hb·om/2 plus m1·om²/(2·s) times the square of s − hb/(2·m1·om). -/
theorem oscillator_energy_bound_eq_zero_point_energy_add_square (s hb m1 om : ℝ) (hs : 0 < s) (hhb : 0 < hb) (hm1 : 0 < m1) (hom : 0 < om) :
    hb ^ 2 / (8 * m1 * s) + m1 * om ^ 2 * s / 2 = hb * om / 2 + m1 * om ^ 2 / (2 * s) * (s - hb / (2 * m1 * om)) ^ 2 := by
  field_simp
  ring

/-- The atom's lower-bound expression hb²·w²/(2·m1) − gg·w, with m1 the reduced mass, equals the lowest Bohr energy −m1·gg²/(2·hb²) plus hb²/(2·m1) times the square of w − m1·gg/hb². -/
theorem coulomb_energy_bound_eq_bohr_energy_add_square (w hb m1 gg : ℝ) (hw : 0 < w) (hhb : 0 < hb) (hm1 : 0 < m1) (hgg : 0 < gg) :
    hb ^ 2 * w ^ 2 / (2 * m1) - gg * w = (-m1) * gg ^ 2 / (2 * hb ^ 2) + hb ^ 2 * (w - m1 * gg / hb ^ 2) ^ 2 / (2 * m1) := by
  field_simp
  ring

end KineticEnergySeparationAndCompletedSquares
